import Mathlib

/-!
# Metal deposition during and between current pulses

A metal is plated with periodic current pulses of density j. Deposition is the only faradaic reaction and follows the Tafel law, without a reverse reaction and at constant surface ion concentration. The double layer has constant capacitance C per area; b is the Tafel slope (voltage per factor e in current), and τ = bC/j.

In the first three theorems the deposition current density equals j at switch-off, and cur is its value a time t later. In off_time_charge_deriv, x is bC and s is j times the off-time; in charge_sensitivity_deriv, x is the off-time divided by τ.

In on_time_current_growth, x is the time since switch-on divided by τ, g the deposition current density divided by j, and 1/w the value of g at switch-on. In periodic_pulse_condition, a and s are the on-time and off-time divided by τ, and ye is 1/g at the end of the on-time.
-/

open Real

namespace MetalDepositionDuringAndBetweenCurrent

/-- After switch-off, the deposition current density j/(1 + jt/(bC)) changes in time at the rate −cur²/(bC). -/
theorem off_time_current_decay (t b C j cur : ℝ) (ht : 0 < t) (hb : 0 < b) (hC : 0 < C) (hj : 0 < j)
    (ecur : cur = j / (1 + j * t / (b * C))) :
    deriv (fun t ↦ j / (1 + j * t / (b * C))) t = (-cur ^ 2) / (b * C) := by
  subst ecur
  have hder : HasDerivAt (fun t ↦ j / (1 + j * t / (b * C))) _ t :=
    (hasDerivAt_const _ j).fun_div ((((hasDerivAt_id' _).const_mul j).div_const (b * C)).const_add 1) (by positivity)
  rw [hder.deriv]
  field_simp
  ring

/-- The charge per area deposited during the off-time, x ln(1 + s/x), has the derivative ln(1 + s/x) − (s/x)/(1 + s/x) with respect to x = bC, at fixed s. -/
theorem off_time_charge_deriv (x s : ℝ) (hx : 0 < x) (hs : 0 < s) :
    deriv (fun x ↦ x * log (1 + s / x)) x = log (1 + s / x) - s / x / (1 + s / x) := by
  have hder : HasDerivAt (fun x ↦ x * log (1 + s / x)) _ x :=
    (hasDerivAt_id' _).fun_mul ((((hasDerivAt_const _ s).fun_div (hasDerivAt_id' _) (by positivity)).const_add 1).log (by positivity))
  rw [hder.deriv]
  field_simp
  ring

/-- The derivative of the off-time charge with respect to bC, written as ln(1 + x) − x/(1 + x), has itself the derivative x/(1 + x)² with respect to the scaled off-time x. -/
theorem charge_sensitivity_deriv (x : ℝ) (hx : 0 < x) :
    deriv (fun x ↦ log (1 + x) - x / (1 + x)) x = x / (1 + x) ^ 2 := by
  have hder : HasDerivAt (fun x ↦ log (1 + x) - x / (1 + x)) _ x :=
    (((hasDerivAt_id' _).const_add 1).log (by positivity)).fun_sub ((hasDerivAt_id' _).fun_div ((hasDerivAt_id' _).const_add 1) (by positivity))
  rw [hder.deriv]
  field_simp
  ring

/-- During the on-time, the scaled deposition current g = 1/(1 + (w − 1)e⁻ˣ) changes with the scaled time x at the rate g(1 − g). -/
theorem on_time_current_growth (x w g : ℝ) (hx : 0 < x) (hw : 0 < w) (hne : 1 + (w - 1) * exp (-x) ≠ 0)
    (eg : g = 1 / (1 + (w - 1) * exp (-x))) :
    deriv (fun x ↦ 1 / (1 + (w - 1) * exp (-x))) x = g * (1 - g) := by
  subst eg
  have hder : HasDerivAt (fun x ↦ 1 / (1 + (w - 1) * exp (-x))) _ x :=
    (hasDerivAt_const _ 1).fun_div (((hasDerivAt_id' _).fun_neg.exp.const_mul (w - 1)).const_add 1) hne
  rw [hder.deriv]
  field_simp
  ring

/-- If the ratio of pulse current to deposition current is ye = 1 + s/(eᵃ − 1) at the end of one on-time, it has the same value after the following off-time and on-time. -/
theorem periodic_pulse_condition (a s ye : ℝ) (ha : 0 < a) (hs : 0 < s) (hne : exp a - 1 ≠ 0)
    (eye : ye = 1 + s / (exp a - 1)) :
    1 + (ye + s - 1) * exp (-a) = ye := by
  subst eye
  simp only [Real.exp_add, Real.exp_sub, Real.exp_neg]
  field_simp
  ring

end MetalDepositionDuringAndBetweenCurrent
